import Mathlib

/-!
# Capillary invasion of an open rectangular trench by a metal

A metal advances along an open, lined rectangular trench of width ws, depth Hs, aspect ratio As = Hs/ws and length Lt, filling a length Ls. Interface energies per area are isotropic and constant: gs for the free metal surface, gl for the bare liner, and gl − gs·cos th for the metal–liner interface, where th is Young's contact angle. The work of adhesion is gs·(1 + cos th). Fed by a flat film (zero capillary pressure), a flush-topped column advances when its energy decreases with Ls. Alternatively, the top is a circular arc pinned at the upper edges at angle ph to the horizontal (positive for a bulge), with length ℓ = ws·ph/sin ph and metal cross-section S = As·ws² + ws²·(ph − sin ph·cos ph)/(4 sin² ph). The angle ps is the trial contact angle of a circular-segment ridge on a flat liner. Angles are in radians.
-/

open Real

namespace CapillaryInvasionOfAnOpenRectangular

/-- For ps > 0, the factor sin ps − ps·cos ps, which occurs in the slope of the ridge energy, has the derivative ps·sin ps with respect to ps. -/
theorem ridge_energy_slope_factor_derivative (ps : ℝ) (hps : 0 < ps) :
    deriv (fun ps ↦ sin ps - ps * cos ps) ps = ps * sin ps := by
  have hder : HasDerivAt (fun ps ↦ sin ps - ps * cos ps) _ ps :=
    (hasDerivAt_id' _).sin.fun_sub ((hasDerivAt_id' _).fun_mul (hasDerivAt_id' _).cos)
  rw [hder.deriv]
  ring

/-- The shape factor (1 − cos th)²·(2 + cos th) of a spherical-cap island with contact angle th equals 2 − 3 cos th + cos³ th. -/
theorem spherical_cap_shape_factor_expansion (th : ℝ) (hth : 0 < th) :
    (1 - cos th) ^ 2 * (2 + cos th) = 2 - 3 * cos th + (cos th) ^ 3 := by
  ring

/-- The summed energy of the flat metal top, the covered floor and walls, and the remaining bare floor and walls has the derivative gs·ws·(1 − (1 + 2·Hs/ws)·cos th) with respect to the filled length Ls. -/
theorem flush_column_energy_per_unit_advance (gs ws Hs Ls Lt th gl : ℝ) (hgs : 0 < gs) (hws : 0 < ws) (hHs : 0 < Hs) (hLs : 0 < Ls)
    (hLt : 0 < Lt) (hth : 0 < th) (hgl : 0 < gl) :
    deriv (fun Ls ↦ gs * ws * Ls + (gl - gs * cos th) * (ws + 2 * Hs) * Ls + gl * (ws + 2 * Hs) * (Lt - Ls)) Ls = gs * ws * (1 - (1 + 2 * Hs / ws) * cos th) := by
  have hder : HasDerivAt (fun Ls ↦ gs * ws * Ls + (gl - gs * cos th) * (ws + 2 * Hs) * Ls + gl * (ws + 2 * Hs) * (Lt - Ls)) _ Ls :=
    (((hasDerivAt_id' _).const_mul (gs * ws)).fun_add ((hasDerivAt_id' _).const_mul ((gl - gs * cos th) * (ws + 2 * Hs)))).fun_add (((hasDerivAt_id' _).const_sub Lt).const_mul (gl * (ws + 2 * Hs)))
  rw [hder.deriv]
  field_simp
  ring

/-- For cos th ≠ 0, the factor 1 − (1 + 2·As)·cos th in the flush column's energy per unit advance vanishes at As = (1 − cos th)/(2 cos th). -/
theorem advance_energy_vanishes_at_threshold_aspect_ratio (th : ℝ) (hth : 0 < th) (hne : 2 * cos th ≠ 0) :
    1 - (1 + 2 * ((1 - cos th) / (2 * cos th))) * cos th = 0 := by
  grind

/-- The work of adhesion divided by gs, 1 + cos th, evaluated at the invasion threshold cos th = 1/(1 + 2·As), equals (2 + 2·As)/(1 + 2·As). -/
theorem work_of_adhesion_ratio_at_threshold (As : ℝ) (hAs : 0 < As) :
    1 + 1 / (1 + 2 * As) = (2 + 2 * As) / (1 + 2 * As) := by
  field_simp
  ring

/-- For ph > 0 with sin ph ≠ 0, the derivative of the arc length ℓ with respect to ph is 2 sin ph/ws times ws²·(sin ph − ph·cos ph)/(2 sin³ ph). -/
theorem top_arc_length_derivative (ph ws : ℝ) (hph : 0 < ph) (hws : 0 < ws) (hne : sin ph ≠ 0)
    (hne1 : 2 * (sin ph) ^ 3 ≠ 0) :
    deriv (fun ph ↦ ws * ph / sin ph) ph = 2 * sin ph / ws * ws ^ 2 * (sin ph - ph * cos ph) / (2 * (sin ph) ^ 3) := by
  have hder : HasDerivAt (fun ph ↦ ws * ph / sin ph) _ ph :=
    ((hasDerivAt_id' _).const_mul ws).fun_div (hasDerivAt_id' _).sin hne
  rw [hder.deriv]
  field_simp

/-- For ph > 0 with sin ph ≠ 0 and source pressure p = 2·gs·sin ph/ws, the energy per unit advance gs·(ℓ − (ws + 2·As·ws)·cos th) − p·S equals gs·ws·(G − (1 + 2·As)·cos th), where G = ph/(2 sin ph) + (cos ph)/2 − 2·As·sin ph. -/
theorem curved_top_advance_energy_at_arc_pressure (ph gs ws th As : ℝ) (hph : 0 < ph) (hgs : 0 < gs) (hws : 0 < ws) (hth : 0 < th)
    (hAs : 0 < As) (hne : sin ph ≠ 0) (hne1 : 4 * (sin ph) ^ 2 ≠ 0) (hne2 : 2 * sin ph ≠ 0) :
    gs * (ws * ph / sin ph - (ws + 2 * As * ws) * cos th) - 2 * gs * sin ph / ws * (As * ws ^ 2 + ws ^ 2 * (ph - sin ph * cos ph) / (4 * (sin ph) ^ 2)) = gs * ws * (ph / (2 * sin ph) + cos ph / 2 - 2 * As * sin ph - (1 + 2 * As) * cos th) := by
  field_simp
  ring

end CapillaryInvasionOfAnOpenRectangular
